import Mathlib

/-!
# The two-loop slope of the Dirac form factor: cancellation of the regulator logarithms

In QED the Dirac form factor is F₁(t) = V(t)/V(0), where V = 1+aV₁+a²V₂+… is the unsubtracted vertex coefficient of γ^μ, a = α/π and t = q²/m² (momentum transfer q, electron mass m). In Feynman gauge, with photon mass λ and ultraviolet regulator mass M, ell = ln(m/λ) and u = ln(M/m). Primes denote d/dt.

The premises are the one-loop values Lz = V₁(0) = u/2−ell+9/8 and s₁ = V₁′(0) = ell/3−1/8, and the known two-loop result B = V₂′(0) = −ell²/3+ell/2+u(ell/6−1/16)−1387/1296+T, where T = −49π²/432+(π²/2)ln2−(3/4)ζ(3).

The renormalised two-loop slope, the a² coefficient of F₁′(0), is s₂ = B−Lz·s₁; normalising by subtraction would wrongly give B. To first order in a, the vertex and wave-function renormalisation constants both equal 1−a·Lz. The theorems take ell, u and Lz positive wherever these appear as variables.
-/

open Real

namespace TheTwoLoopSlopeOfThe

/-- The derivative with respect to u of the regulator-dependent part of the unsubtracted two-loop slope B is half the one-loop slope s₁ = ell/3 − 1/8. -/
theorem uv_log_coefficient_is_half_one_loop_slope (ell u : ℝ) (hell : 0 < ell) (hu : 0 < u) :
    deriv (fun u ↦ (-ell ^ 2) / 3 + ell / 2 + u * (ell / 6 - 1 / 16)) u = (ell / 3 - 1 / 8) / 2 := by
  have hder : HasDerivAt (fun u ↦ (-ell ^ 2) / 3 + ell / 2 + u * (ell / 6 - 1 / 16)) _ u :=
    ((hasDerivAt_id' _).mul_const (ell / 6 - 1 / 16)).const_add ((-ell ^ 2) / 3 + ell / 2)
  rw [hder.deriv]
  ring

/-- The counterterm factor (1 − a·Lz)³/(1 − a·Lz)², for the three vertices and two electron propagators of the one-loop graph, has derivative −Lz with respect to a at a = 0. -/
theorem counterterm_factor_first_order_coefficient (Lz : ℝ) (hLz : 0 < Lz) (hne : (1 - 0 * Lz) ^ 2 ≠ 0) :
    deriv (fun a ↦ (1 - a * Lz) ^ 3 / (1 - a * Lz) ^ 2) 0 = -Lz := by
  have hder : HasDerivAt (fun a ↦ (1 - a * Lz) ^ 3 / (1 - a * Lz) ^ 2) _ 0 :=
    ((((hasDerivAt_id' _).mul_const Lz).const_sub 1).fun_pow 3).fun_div ((((hasDerivAt_id' _).mul_const Lz).const_sub 1).fun_pow 2) (by positivity)
  rw [hder.deriv]
  ring

/-- The product of the one-loop vertex constant V₁(0) and the one-loop slope s₁ equals the regulator-dependent part of B, namely −ell²/3 + ell/2 + u(ell/6 − 1/16), minus 9/64. -/
theorem one_loop_vertex_constant_times_slope (ell u : ℝ) (hell : 0 < ell) (hu : 0 < u) :
    (u / 2 - ell + 9 / 8) * (ell / 3 - 1 / 8) = (-ell ^ 2) / 3 + ell / 2 + u * (ell / 6 - 1 / 16) - 9 / 64 := by
  ring

/-- Subtracting the product V₁(0)·s₁ from B − T, the unsubtracted two-loop slope without its π² and ζ(3) terms, cancels all dependence on ell and u. What remains is −4819/5184, the rational term of s₂. -/
theorem logs_cancel_in_two_loop_slope (ell u : ℝ) (hell : 0 < ell) (hu : 0 < u) :
    (-ell ^ 2) / 3 + ell / 2 + u * (ell / 6 - 1 / 16) - 1387 / 1296 - (u / 2 - ell + 9 / 8) * (ell / 3 - 1 / 8) = (-4819) / 5184 := by
  ring

end TheTwoLoopSlopeOfThe
